import Mathlib

/-!
# Wall taper and gap closure in trench filling

A symmetric trench of mouth width W, depth H and floor width Wb narrows downwards. Films grow on both straight walls, and ta is the tangent of each wall's angle from the vertical. The horizontal growth rate, relative to the mouth, is 1 − q·y at relative depth y = z/H, where z is the depth below the mouth. It falls to s = 1 − q at depth H. Only the last theorem uses the profile 1 − q(2y − y²) instead.

The taper number is p = 2H·ta/W. The filling progress m is twice the horizontal film thickness at the mouth divided by W, so the mouth closes at m = 1. The gap between the films, divided by W, is 1 − p·y − m(1 − q·y); a negative value means that the films have already met.
-/

open Real

namespace WallTaperAndGapClosureIn

/-- When the mouth closes, the gap formula at relative depth y gives (q − p)·y in units of the mouth width. -/
theorem gap_at_mouth_closure (p q y : ℝ) (hp : 0 < p) (hq : 0 < q) (hy : 0 < y) :
    1 - p * y - 1 * (1 - q * y) = (q - p) * y := by
  ring

/-- When the mouth closes, the gap formula at depth z gives 2z times the amount by which ta falls short of (1 − s)W/(2H), with s written as 1 − q. -/
theorem gap_at_mouth_closure_from_taper_shortfall (q W H z ta : ℝ) (hq : 0 < q) (hW : 0 < W) (hH : 0 < H) (hz : 0 < z) (hta : 0 < ta) :
    W - 2 * z * ta - 2 * (W / 2) * (1 - q * z / H) = 2 * z * ((1 - (1 - q)) * W / (2 * H) - ta) := by
  ring

/-- For a constant growth rate at the mouth, the closing time at relative depth y, divided by that of the mouth, is (1 − p·y)/(1 − q·y). Its derivative with respect to y is (q − p)/(1 − q·y)². -/
theorem deriv_relative_closing_time_wrt_depth (p q y : ℝ) (hp : 0 < p) (hq : 0 < q) (hy : 0 < y) (hne : 1 - q * y ≠ 0)
    (hne1 : (1 - q * y) ^ 2 ≠ 0) :
    deriv (fun y ↦ (1 - p * y) / (1 - q * y)) y = (q - p) / (1 - q * y) ^ 2 := by
  have hder : HasDerivAt (fun y ↦ (1 - p * y) / (1 - q * y)) _ y :=
    (((hasDerivAt_id' _).const_mul p).const_sub 1).fun_div (((hasDerivAt_id' _).const_mul q).const_sub 1) hne
  rw [hder.deriv]
  ring

/-- The relative depth at which the wall films are just meeting is (1 − m)/(p − q·m). Its derivative with respect to the filling progress m is (q − p)/(p − q·m)². -/
theorem deriv_contact_depth_wrt_filling_progress (p q m : ℝ) (hp : 0 < p) (hq : 0 < q) (hm : 0 < m) (hne : p - q * m ≠ 0)
    (hne1 : (p - q * m) ^ 2 ≠ 0) :
    deriv (fun m ↦ (1 - m) / (p - q * m)) m = (q - p) / (p - q * m) ^ 2 := by
  have hder : HasDerivAt (fun m ↦ (1 - m) / (p - q * m)) _ m :=
    ((hasDerivAt_id' _).const_sub 1).fun_div (((hasDerivAt_id' _).const_mul q).const_sub p) hne
  rw [hder.deriv]
  ring

/-- For p = q, the gap in units of the mouth width is the product of 1 − m and the relative growth rate 1 − q·y. -/
theorem gap_factorises_at_equal_taper_and_rate_drop (q m y : ℝ) (hq : 0 < q) (hm : 0 < m) (hy : 0 < y) :
    1 - q * y - m * (1 - q * y) = (1 - m) * (1 - q * y) := by
  ring

/-- If the floor width is Wb and the mouth width is Wb/s, the tangent of the wall angle, (Wb/s − Wb)/(2H), equals (1 − s)Wb/(2sH). -/
theorem limiting_taper_from_floor_width (H Wb s : ℝ) (hH : 0 < H) (hWb : 0 < Wb) (hs : 0 < s) :
    (Wb / s - Wb) / (2 * H) = (1 - s) * Wb / (2 * s * H) := by
  field_simp

/-- When the mouth closes, the distance of the film surface from the midplane decreases with depth z at the rate ta − qW/(2H). This rate is the tangent of the surface's angle from the vertical. -/
theorem film_surface_slope_at_mouth_closure (q W H z ta : ℝ) (hq : 0 < q) (hW : 0 < W) (hH : 0 < H) (hz : 0 < z) (hta : 0 < ta) :
    -deriv (fun z ↦ W / 2 - z * ta - W / 2 * (1 - q * z / H)) z = ta - q * W / (2 * H) := by
  have hder : HasDerivAt (fun z ↦ W / 2 - z * ta - W / 2 * (1 - q * z / H)) _ z :=
    (((hasDerivAt_id' _).mul_const ta).const_sub (W / 2)).fun_sub (((((hasDerivAt_id' _).const_mul q).div_const H).const_sub 1).const_mul (W / 2))
  rw [hder.deriv]
  ring

/-- For the rate profile 1 − q(2y − y²), the numerator of the derivative of the closing time with respect to y is rewritten as −(p − 2q) − q·y(2 − p·y). -/
theorem closing_time_numerator_for_quadratic_profile (p q y : ℝ) (hp : 0 < p) (hq : 0 < q) (hy : 0 < y) :
    2 * q - p - 2 * q * y + p * q * y ^ 2 = (-(p - 2 * q)) - q * y * (2 - p * y) := by
  ring

end WallTaperAndGapClosureIn
